import Mathlib

/-!
# Face conditions for line injection of interstitials into a silicon film

A silicon film of thickness HH lies between its upper face z = 0 and its buried-oxide face z = HH. Self-interstitials enter through a line on the upper face, which reflects them elsewhere, and diffuse with constant diffusivity Dd. The state is steady, uniform along the line, and without sources or sinks in the interior. The oxide face removes interstitials at a rate per unit area of vv times their excess concentration over equilibrium, where vv is the recombination velocity.

The function of z in the theorems is the Fourier transform of this excess concentration along the lateral direction x perpendicular to the line, divided by the injection rate per unit length of the line. The wavenumber of the transform is p, taken positive.
-/

open Real

namespace FaceConditionsForLineInjectionOf

/-- At the upper face, the diffusive flux into the film given by the transformed profile is 1, in units of the injection rate per unit length of the line. -/
theorem transformed_flux_at_upper_face_eq_one (HH Dd vv p : ℝ) (hHH : 0 < HH) (hDd : 0 < Dd) (hvv : 0 < vv) (hp : 0 < p) :
    (-Dd) * deriv (fun z ↦ (Dd * p * cosh (p * (HH - z)) + vv * sinh (p * (HH - z))) / (Dd * p * (Dd * p * sinh (p * HH) + vv * cosh (p * HH)))) 0 = 1 := by
  have hder : HasDerivAt (fun z ↦ (Dd * p * cosh (p * (HH - z)) + vv * sinh (p * (HH - z))) / (Dd * p * (Dd * p * sinh (p * HH) + vv * cosh (p * HH)))) _ 0 :=
    (((((hasDerivAt_id' _).const_sub HH).const_mul p).cosh.const_mul (Dd * p)).fun_add ((((hasDerivAt_id' _).const_sub HH).const_mul p).sinh.const_mul vv)).div_const (Dd * p * (Dd * p * sinh (p * HH) + vv * cosh (p * HH)))
  rw [hder.deriv]
  field_simp
  ring

/-- At the buried-oxide face, the transformed profile satisfies the recombination condition: the diffusive flux out of the film equals the recombination velocity times the value of the profile there. -/
theorem transformed_profile_satisfies_oxide_face_condition (HH Dd vv p : ℝ) (hHH : 0 < HH) (hDd : 0 < Dd) (hvv : 0 < vv) (hp : 0 < p) :
    Dd * deriv (fun z ↦ (Dd * p * cosh (p * (HH - z)) + vv * sinh (p * (HH - z))) / (Dd * p * (Dd * p * sinh (p * HH) + vv * cosh (p * HH)))) HH + vv * ((Dd * p * cosh (p * (HH - HH)) + vv * sinh (p * (HH - HH))) / (Dd * p * (Dd * p * sinh (p * HH) + vv * cosh (p * HH)))) = 0 := by
  have hder : HasDerivAt (fun z ↦ (Dd * p * cosh (p * (HH - z)) + vv * sinh (p * (HH - z))) / (Dd * p * (Dd * p * sinh (p * HH) + vv * cosh (p * HH)))) _ HH :=
    (((((hasDerivAt_id' _).const_sub HH).const_mul p).cosh.const_mul (Dd * p)).fun_add ((((hasDerivAt_id' _).const_sub HH).const_mul p).sinh.const_mul vv)).div_const (Dd * p * (Dd * p * sinh (p * HH) + vv * cosh (p * HH)))
  rw [hder.deriv]
  simp
  ring

end FaceConditionsForLineInjectionOf
